import Mathlib

/-!
# Zeeman effect in nuclear quadrupole resonance: second-order shifts and the zero-splitting cone

An isolated nucleus of half-integer spin I ≥ 3/2 sits in an electric field gradient (quadrupole frequency ν_Q) and a weak magnetic field (isotropic coupling, Larmor frequency ν_L). The field has polar angle θ and azimuth φ in the gradient's principal axes. Energies are given as frequencies.

For an axial gradient the levels form doublets ±m. Here kk = I + 1/2, and pp = m − 1/2 is the gap to the next lower doublet in units of ν_Q. Second-order perturbation theory gives shifts proportional to C = ν_L² sin²θ/(4ν_Q).

For I = 3/2 and asymmetry parameter eta = (V_xx − V_yy)/V_zz, with V_ii the gradient's principal values, the two inner Zeeman components merge on the zero-splitting cone sin²θ = 2/(3 − eta·cos 2φ).

The theorems verify algebraic steps, taking the perturbation terms and the cone equation as given.
-/

open Real

namespace ZeemanEffectInNuclearQuadrupoleResonance

/-- For a doublet m ≥ 3/2 in an axial gradient, the second-order contributions of the lower and upper neighbouring doublets, in units of C, add up to 1 + kk²/(m² − 1/4), where m = pp + 1/2. -/
theorem second_order_doublet_shift_closed_form (kk pp : ℝ) (hkk : 0 < kk) (hpp : 0 < pp) (hne : (pp + 1 / 2) ^ 2 - 1 / 4 ≠ 0) :
    (kk ^ 2 - pp ^ 2) / pp - (kk ^ 2 - (pp + 1) ^ 2) / (pp + 1) = 1 + kk ^ 2 / ((pp + 1 / 2) ^ 2 - 1 / 4) := by
  grind

/-- The shift C(1 + kk²/2) of the doublet 3/2 minus the shift −C(kk² − 1) of the doublet 1/2 equals 3kk²/8 in units of 4C = ν_L² sin²θ/ν_Q. -/
theorem second_order_shift_of_lowest_line (kk : ℝ) (hkk : 0 < kk) :
    (1 + kk ^ 2 / 2 + (kk ^ 2 - 1)) / 4 = 3 * kk ^ 2 / 8 := by
  ring

/-- Let X = 2/(3 − eta) and Y = 2/(3 + eta) be the values of sin²θ on the spin-3/2 zero-splitting cone at φ = 0 and φ = π/2. For eta > 0 and nonzero denominators, 3(X − Y)/(X + Y) = eta. -/
theorem asymmetry_parameter_from_cone_openings (eta : ℝ) (heta : 0 < eta) (hne : 2 / (3 - eta) + 2 / (3 + eta) ≠ 0) (hne1 : 3 - eta ≠ 0) :
    3 * (2 / (3 - eta) - 2 / (3 + eta)) / (2 / (3 - eta) + 2 / (3 + eta)) = eta := by
  field_simp
  ring

end ZeemanEffectInNuclearQuadrupoleResonance
